import Mathlib

/-!
# Space charge in planar ion emission with a surface field

Ions of mass M and charge qe cross a planar gap in steady, collisionless, nonrelativistic flow with current density J, and no other charge is present. They start at rest, except where p appears: there each ion starts with kinetic energy qe·p, p > 0. The field at the emitter is a, the potential drop from the emitter to a point in the gap is v, and k = (J/ε₀)√(M/(2qe)).

For the whole gap, with ions starting at rest and a > 0, r is the exit field divided by the surface field, and y = r − 1. The number u is the surface field times the gap length, divided by the voltage; in terms of r it is 4(r + 2)/(3(r + 1)²). The abbreviation w stands for (r + 3)/(r + 1).
-/

open Real

namespace SpaceChargeInPlanarIonEmission

/-- For ions starting at rest, half the derivative of the squared field a² + 4k√v with respect to the potential drop v is k/√v. -/
theorem half_deriv_field_sq_wrt_potential_drop (a k v : ℝ) (ha : 0 < a) (hk : 0 < k) (hv : 0 < v) :
    deriv (fun v ↦ a ^ 2 + 4 * k * √v) v / 2 = k / √v := by
  have hder : HasDerivAt (fun v ↦ a ^ 2 + 4 * k * √v) _ v :=
    (((hasDerivAt_id' _).sqrt (by positivity)).const_mul (4 * k)).const_add (a ^ 2)
  rw [hder.deriv]
  ring

/-- For ions starting with kinetic energy qe·p, the gain of the squared field over its surface value, 4k(√(v + p) − √p), has the derivative 2k/√(v + p) with respect to the potential drop v. -/
theorem deriv_field_sq_gain_with_initial_energy (k v p : ℝ) (hk : 0 < k) (hv : 0 < v) (hp : 0 < p) :
    deriv (fun v ↦ 4 * k * (√(v + p) - √p)) v = 2 * k / √(v + p) := by
  have hder : HasDerivAt (fun v ↦ 4 * k * (√(v + p) - √p)) _ v :=
    ((((hasDerivAt_id' _).add_const p).sqrt (by positivity)).sub_const (√p)).const_mul (4 * k)
  rw [hder.deriv]
  ring

/-- The scaled surface field u and the field ratio r satisfy 1 + 3u = w², where w = (r + 3)/(r + 1). -/
theorem one_add_three_mul_scaled_surface_field_eq_sq (y r u w : ℝ) (hy : 0 < y) (er : r = 1 + y) (eu : u = 4 * (r + 2) / (3 * (r + 1) ^ 2))
    (ew : w = (r + 3) / (r + 1)) :
    1 + 3 * u = w ^ 2 := by
  subst ew eu er
  field_simp
  ring

/-- The ratio of the current density to the Child–Langmuir value at the same voltage and gap, written as 9u²(r² − 1)/16, equals (2 − w)(1 + w)²/4. -/
theorem current_ratio_to_child_langmuir_eq (y r u w : ℝ) (hy : 0 < y) (er : r = 1 + y) (eu : u = 4 * (r + 2) / (3 * (r + 1) ^ 2))
    (ew : w = (r + 3) / (r + 1)) :
    9 * u ^ 2 * (r ^ 2 - 1) / 16 = (2 - w) * (1 + w) ^ 2 / 4 := by
  subst ew eu er
  field_simp
  ring

end SpaceChargeInPlanarIonEmission
